import Mathlib

/-!
# Image-plane corrections to the capacitance of two jellium electrodes

Two thick planar jellium electrodes, each in equilibrium, face each other across vacuum without electron overlap. Their background edges are a distance d apart. Each induced charge has a centroid, measured from its electrode's background edge towards the other electrode. The following expressions are taken as given, with ep the vacuum permittivity ε₀.

In linear response the capacitance per area is C = ep/(d − S), where S is the sum of the two centroids; the classical value is C₀ = ep/d. In the first theorem, g is the distance d − S between the centroids (image planes), so d = g + S.

In the second theorem, g is d itself. Identical electrodes carry charges per area qs and −qs. The centroid is modelled as X(qs) = x + a·qs + b·qs², with zero-charge value x and coefficients a and b. The voltage is V = qs·(g − X(qs) − X(−qs))/ep.
-/

open Real

namespace ImagePlaneCorrectionsToTheCapacitance

/-- For a positive centroid sum S and a positive distance g between the image planes, the relative change C/C₀ − 1 of the capacitance from its classical value C₀ = ep/(g + S) equals S/g. -/
theorem relative_capacitance_change_eq_centroid_sum_div_image_plane_distance (g ep S : ℝ) (hg : 0 < g) (hep : 0 < ep) (hS : 0 < S) (hne : g + S - S ≠ 0) :
    ep / (g + S - S) / (ep / (g + S)) - 1 = S / g := by
  field_simp
  ring

/-- For identical electrodes with gap g and centroid X(qs) = x + a·qs + b·qs², with all parameters and qs positive, the inverse differential capacitance dV/dqs equals (g − 2x − 6b·qs²)/ep. It does not depend on a and has no term linear in the charge. -/
theorem inverse_differential_capacitance_of_identical_electrodes (g ep x a b qs : ℝ) (hg : 0 < g) (hep : 0 < ep) (hx : 0 < x) (ha : 0 < a) (hb : 0 < b)
    (hqs : 0 < qs) :
    deriv (fun qs ↦ qs * (g - (x + a * qs + b * qs ^ 2) - (x - a * qs + b * qs ^ 2)) / ep) qs = (g - 2 * x - 6 * b * qs ^ 2) / ep := by
  have hder : HasDerivAt (fun qs ↦ qs * (g - (x + a * qs + b * qs ^ 2) - (x - a * qs + b * qs ^ 2)) / ep) _ qs :=
    ((hasDerivAt_id' _).fun_mul ((((((hasDerivAt_id' _).const_mul a).const_add x).fun_add (((hasDerivAt_id' _).fun_pow 2).const_mul b)).const_sub g).fun_sub ((((hasDerivAt_id' _).const_mul a).const_sub x).fun_add (((hasDerivAt_id' _).fun_pow 2).const_mul b)))).div_const ep
  rw [hder.deriv]
  ring

end ImagePlaneCorrectionsToTheCapacitance
